import Mathlib

/-!
# Vortex-lattice melting: elastic modes and the first-order shift from layering

A pinning-free vortex lattice in a uniaxial superconductor (induction B along c) has harmonic, classical displacements and melts by the Lindemann criterion. nn is the areal vortex density, aa the anisotropy λ_ab/λ_c, ee the energy scale per unit length ε₀; c66, c11, c44 are the nonlocal London shear, compression and tilt moduli. Ksq and kzsq are the squared in-plane and axial wavenumbers, with s = Ksq/(4π·nn) and q² = aa²·kzsq/(4π·nn).

The mean-square displacement is proportional to J, the integral of 1/gT + 1/gL, where gT and gL are the dimensionless transverse and longitudinal stiffnesses. The partial fractions 1/gT = r1/(q²+p1²) + r2/(q²+p2²) have weights r1, r2 and pole parameters p1, p2, expressed through sg = √(1+9s/4) and ta = √(1+s/4); w1 abbreviates (2·p2−p1)/(sg·ta).

Layering reduces J by the fraction x, moving the melting temperature from T₀ to T*·y/(y+1−x), where T* = T_c(1−B/B_c2(0)) and y = T₀/(T*−T₀).
-/

open Real

namespace VortexLatticeMeltingElasticModesAnd

/-- The transverse stiffness c66·Ksq + c44·kzsq, divided by 4π·nn²·ee, equals gT = s/4 + q²/(s+q²) + q². -/
theorem transverse_stiffness_dimensionless_form (s q nn ee aa Ksq kzsq c44 c66 gT : ℝ) (hs : 0 < s) (hq : 0 < q) (hnn : 0 < nn)
    (hee : 0 < ee) (haa : 0 < aa) (eKsq : Ksq = 4 * π * nn * s)
    (ekzsq : kzsq = 4 * π * nn * q ^ 2 / aa ^ 2)
    (ec44 : c44 = 4 * π * nn ^ 2 * aa ^ 2 * ee / (Ksq + aa ^ 2 * kzsq) + nn * aa ^ 2 * ee)
    (ec66 : c66 = nn * ee / 4) (egT : gT = s / 4 + q ^ 2 / (s + q ^ 2) + q ^ 2) :
    (c66 * Ksq + c44 * kzsq) / (4 * π * nn ^ 2 * ee) = gT := by
  subst egT ec66 ec44 ekzsq eKsq
  field_simp
  ring

/-- The longitudinal stiffness c11·Ksq + c44·kzsq, divided by 4π·nn²·ee, equals gL = 1 − s/4 + q². -/
theorem longitudinal_stiffness_dimensionless_form (s q nn ee aa Ksq c66 kzsq c11 c44 gL : ℝ) (hs : 0 < s) (hq : 0 < q) (hnn : 0 < nn)
    (hee : 0 < ee) (haa : 0 < aa) (eKsq : Ksq = 4 * π * nn * s) (ec66 : c66 = nn * ee / 4)
    (ekzsq : kzsq = 4 * π * nn * q ^ 2 / aa ^ 2)
    (ec11 : c11 = 4 * π * nn ^ 2 * ee / (Ksq + aa ^ 2 * kzsq) - c66)
    (ec44 : c44 = 4 * π * nn ^ 2 * aa ^ 2 * ee / (Ksq + aa ^ 2 * kzsq) + nn * aa ^ 2 * ee)
    (egL : gL = 1 - s / 4 + q ^ 2) :
    (c11 * Ksq + c44 * kzsq) / (4 * π * nn ^ 2 * ee) = gL := by
  subst egL ec44 ec11 ekzsq ec66 eKsq
  field_simp
  ring

/-- For s > 0, the transverse pole parameter p1 = s/(sg+ta) equals (sg−ta)/2. -/
theorem first_pole_parameter_eq_half_difference (s sg ta p1 : ℝ) (hs : 0 < s) (esg : sg = √(1 + 9 * s / 4)) (eta : ta = √(1 + s / 4))
    (ep1 : p1 = s / (sg + ta)) :
    p1 = (sg - ta) / 2 := by
  subst ep1 eta esg
  grind

/-- For s > 0, the weight r1 = (s−p1²)/(sg·ta) divided by p1 equals w1 = (2·p2−p1)/(sg·ta), where p1 = s/(sg+ta) and p2 = (sg+ta)/2. -/
theorem first_weight_over_pole_parameter (s sg ta p1 r1 p2 w1 : ℝ) (hs : 0 < s) (esg : sg = √(1 + 9 * s / 4))
    (eta : ta = √(1 + s / 4)) (ep1 : p1 = s / (sg + ta))
    (er1 : r1 = (s - p1 ^ 2) / (sg * ta)) (ep2 : p2 = (sg + ta) / 2)
    (ew1 : w1 = (2 * p2 - p1) / (sg * ta)) :
    w1 = r1 / p1 := by
  subst ew1 ep2 er1 ep1 eta esg
  field_simp

/-- For s > 0, the transverse weights r1 = (s−p1²)/(sg·ta) and r2 = (p2²−s)/(sg·ta) satisfy r1/p1 + r2/p2 = 3/sg. -/
theorem transverse_sum_of_weights_over_pole_parameters (s sg ta p1 p2 r1 r2 : ℝ) (hs : 0 < s) (esg : sg = √(1 + 9 * s / 4))
    (eta : ta = √(1 + s / 4)) (ep1 : p1 = s / (sg + ta)) (ep2 : p2 = (sg + ta) / 2)
    (er1 : r1 = (s - p1 ^ 2) / (sg * ta)) (er2 : r2 = (p2 ^ 2 - s) / (sg * ta)) :
    r1 / p1 + r2 / p2 = 3 / sg := by
  subst er2 er1 ep2 ep1 eta esg
  grind

/-- For y > 0, the derivative of the reduced melting temperature y/(y+1−x) with respect to x, at the continuum point x = 0, equals its continuum value y/(y+1) divided by 1+y. -/
theorem reduced_melting_temperature_slope_at_continuum (y : ℝ) (hy : 0 < y) (hne : y + 1 - 0 ≠ 0) :
    deriv (fun x ↦ y / (y + 1 - x)) 0 = y / (y + 1) / (1 + y) := by
  have hder : HasDerivAt (fun x ↦ y / (y + 1 - x)) _ 0 :=
    (hasDerivAt_const _ y).fun_div ((hasDerivAt_id' _).const_sub (y + 1)) (by positivity)
  rw [hder.deriv]
  field_simp
  ring

end VortexLatticeMeltingElasticModesAnd
